import Mathlib

/-!
# Doping dependence of peak current and speed index in a tunnel diode

An abrupt, uniformly doped tunnel junction is treated in the depletion approximation, with the band bending set equal to the gap. The peak current density is J_p = J₀e^(−B), where B is the WKB tunnelling exponent. Gap, reduced mass, permittivity and J₀ are held fixed.

The symbol n is the reduced doping N_A N_D/(N_A + N_D), as a number in a fixed unit, with N_A and N_D the acceptor and donor concentrations. The positive constant kk is B√n, so B = kk/√n. The depletion capacitance per area, C, is proportional to √n. Hence, up to additive constants, ln J_p is −kk/√n and ln(J_p/C) is −kk/√n − (ln n)/2. The operation n · d/dn is the derivative with respect to ln n.
-/

open Real

namespace DopingDependenceOfPeakCurrentAnd

/-- The derivative of ln J_p with respect to ln n is B/2, half the tunnelling exponent. -/
theorem peak_current_log_slope_eq_half_exponent (n kk : ℝ) (hn : 0 < n) (hkk : 0 < kk) :
    n * deriv (fun n ↦ (-kk) / √n) n = kk / √n / 2 := by
  have hder : HasDerivAt (fun n ↦ (-kk) / √n) _ n :=
    (hasDerivAt_const _ (-kk)).fun_div ((hasDerivAt_id' _).sqrt (by positivity)) (by positivity)
  rw [hder.deriv]
  field_simp
  rw [Real.sq_sqrt (by positivity)]
  ring

/-- The derivative of ln(J_p/C), the logarithm of the speed index, with respect to ln n is (B − 1)/2. -/
theorem speed_index_log_slope_eq_half_exponent_sub_one (n kk : ℝ) (hn : 0 < n) (hkk : 0 < kk) :
    n * deriv (fun n ↦ (-kk) / √n - log n / 2) n = (kk / √n - 1) / 2 := by
  have hder : HasDerivAt (fun n ↦ (-kk) / √n - log n / 2) _ n :=
    ((hasDerivAt_const _ (-kk)).fun_div ((hasDerivAt_id' _).sqrt (by positivity)) (by positivity)).fun_sub (((hasDerivAt_id' _).log (by positivity)).div_const 2)
  rw [hder.deriv]
  grind

end DopingDependenceOfPeakCurrentAnd
